import Mathlib

/-!
# Fixed point and exponent η of the nonlinear sigma model in 2 + ε dimensions

The nonlinear sigma model describes a unit vector field n with N components in d = 2 + ε dimensions; eps stands for ε. Removing shells of short-wavelength fluctuations lowers the cutoff by a factor e^(−l). Two one-loop results, at leading order in ε, are taken as premises. First, the dimensionless coupling (reduced temperature) t flows as dt/dl = −εt + (N−2)t²/(2π). Second, the two-point function ⟨n(0)·n(r)⟩ shrinks at the rate (N−1)t/(2π) per unit l. At the fixed point this function decays as r^(−(ε+η)), so the exponent η is that rate minus ε. The symbol tstar denotes the coupling t* = 2πε/(N−2), which is the critical coupling for N > 2. In the theorems, eps and N are real numbers with eps > 0, N > 0 and N ≠ 2.
-/

open Real

namespace FixedPointAndExponentOfThe

/-- The coupling t* = 2πε/(N−2) is a fixed point of the one-loop flow: −εt* + (N−2)t*²/(2π) = 0. -/
theorem one_loop_flow_vanishes_at_tstar (eps N tstar : ℝ) (heps : 0 < eps) (hN : 0 < N) (hne : N - 2 ≠ 0)
    (etstar : tstar = 2 * π * eps / (N - 2)) :
    (-eps) * tstar + (N - 2) * tstar ^ 2 / (2 * π) = 0 := by
  subst etstar
  field_simp
  ring

/-- At t* = 2πε/(N−2), the one-loop expression (N−1)t*/(2π) − ε for the exponent η equals ε/(N−2). -/
theorem one_loop_eta_at_fixed_point (eps N tstar : ℝ) (heps : 0 < eps) (hN : 0 < N) (hne : N - 2 ≠ 0)
    (etstar : tstar = 2 * π * eps / (N - 2)) :
    (N - 1) * tstar / (2 * π) - eps = eps / (N - 2) := by
  subst etstar
  field_simp
  ring

end FixedPointAndExponentOfThe
